import Mathlib

/-!
# Charge noise and gate capacitance of a transistor in a charge amplifier

A capacitive sensor feeds the gate of the input transistor of a charge amplifier with infinite loop gain. The transistor follows the square law in strong inversion and saturation, and its white noise is the thermal noise of the channel.

At the gate node, sCs is the sensor capacitance, sCp the fixed capacitance to ground, sCf the feedback capacitance to the output and sCg the gate capacitance; sq is the signal charge and se the gate-referred noise voltage.

For the transistor, m is the mobility, W the channel width, L the channel length, ox the oxide capacitance per area, V the overdrive (gate-source minus threshold voltage) and th the thermal energy kT. G is the gate capacitance, Cx all other capacitance at the gate node, and x the ratio G/Cx. At fixed drain current, a and b are the weights of white and flicker noise.
-/

open Real

namespace ChargeNoiseAndGateCapacitanceOf

/-- With the gate at −se and the output at −(sq + (sCs + sCp + sCf + sCg)·se)/sCf, the total charge on the capacitances at the gate node equals the signal charge sq. -/
theorem output_voltage_satisfies_charge_balance (sCs sCp sCf sCg sq se : ℝ) (hsCs : 0 < sCs) (hsCp : 0 < sCp) (hsCf : 0 < sCf)
    (hsCg : 0 < sCg) (hsq : 0 < sq) (hse : 0 < se) :
    (sCs + sCp + sCg) * (-se) + sCf * ((-se) + (sq + (sCs + sCp + sCf + sCg) * se) / sCf) = sq := by
  field_simp
  ring

/-- The derivative of the square-law drain current m·ox·W·V²/(2L) with respect to the overdrive V is 3·m·V/(2L²) times the gate capacitance (2/3)·W·L·ox. -/
theorem transconductance_from_gate_capacitance (m W L ox V : ℝ) (hm : 0 < m) (hW : 0 < W) (hL : 0 < L) (hox : 0 < ox) (hV : 0 < V) :
    deriv (fun V ↦ m * ox * W * V ^ 2 / (2 * L)) V = 3 * m * V * (2 * W * L * ox / 3) / (2 * L ^ 2) := by
  have hder : HasDerivAt (fun V ↦ m * ox * W * V ^ 2 / (2 * L)) _ V :=
    (((hasDerivAt_id' _).fun_pow 2).const_mul (m * ox * W)).div_const (2 * L)
  rw [hder.deriv]
  field_simp
  ring

/-- The thermal drain current noise density, 4·th·m/L² times the mobile channel charge (2/3)·W·L·ox·V, divided by the square of the transconductance m·ox·W·V/L, equals 8·th/3 divided by the transconductance. -/
theorem gate_referred_white_noise (m W L ox V th : ℝ) (hm : 0 < m) (hW : 0 < W) (hL : 0 < L) (hox : 0 < ox) (hV : 0 < V)
    (hth : 0 < th) :
    4 * th * m * (2 * W * L * ox * V / 3) / L ^ 2 / (m * ox * W * V / L) ^ 2 = 8 * th / (3 * (m * ox * W * V / L)) := by
  field_simp
  ring

/-- With the transconductance 3·m·V·G/(2L²), the white charge noise density equals 16·th·L²/(9·m·V) times (Cx + G)²/G. -/
theorem white_charge_noise_in_terms_of_overdrive (m L V th Cx G : ℝ) (hm : 0 < m) (hL : 0 < L) (hV : 0 < V) (hth : 0 < th) (hCx : 0 < Cx)
    (hG : 0 < G) :
    (Cx + G) ^ 2 * 8 * th / (3 * (3 * m * V * G / (2 * L ^ 2))) = 16 * th * L ^ 2 / (9 * m * V) * (Cx + G) ^ 2 / G := by
  field_simp
  ring

/-- The derivative of the combined charge noise (1 + x)²·(a/√x + b/x) with respect to the capacitance ratio x is (1 + x)/x² times the sum a·√x·(3x − 1)/2 + b·(x − 1). -/
theorem deriv_combined_white_and_flicker_noise (x a b : ℝ) (hx : 0 < x) (ha : 0 < a) (hb : 0 < b) :
    deriv (fun x ↦ (1 + x) ^ 2 * (a / √x + b / x)) x = (1 + x) * (a * √x * (3 * x - 1) / 2 + b * (x - 1)) / x ^ 2 := by
  have hder : HasDerivAt (fun x ↦ (1 + x) ^ 2 * (a / √x + b / x)) _ x :=
    (((hasDerivAt_id' _).const_add 1).fun_pow 2).fun_mul (((hasDerivAt_const _ a).fun_div ((hasDerivAt_id' _).sqrt (by positivity)) (by positivity)).fun_add ((hasDerivAt_const _ b).fun_div (hasDerivAt_id' _) (by positivity)))
  rw [hder.deriv]
  grind

end ChargeNoiseAndGateCapacitanceOf
